import Mathlib

/-!
# Pulse-driven upset of a latch: bottleneck, pulse-width integrand and noise potential

A latch's node-voltage difference v obeys C·dv/dt = av−bv³+I, with positive constants C, a, b and pulse current I. Put v_f = √(a/(3b)), x = v/v_f, s = at/C and j = I/I_c, where I_c = 2av_f/3 is the static upset current. Then dx/ds = (2j−(x³−3x))/3, and u = x+1 is the displacement from the bottleneck at x = −1.

For j > 1, the pulse width that flips the latch, in units of C/a, is the integral of 3/(2j+3x−x³) from −√3 to 0, and r is the real root of r³−3r = 2j.

Add weak thermal white noise of dimensionless strength σ = k_BT/(Cv_f²) at temperature T. Near threshold, dropping the u³ term, y = u/σ^(1/3) diffuses in the potential U(y) = −mm·y−y³/3, where mm = 2(j−1)/(3σ^(2/3)) is the scaled excess current. Two positions y, y′ have midpoint m = (y+y′)/2 and difference z = y−y′.
-/

open Real

namespace PulseDrivenUpsetOfALatch

/-- For positive u and j, the scaled velocity (2j − (x³ − 3x))/3 at x = u − 1 equals 2(j − 1)/3 + u² − u³/3. -/
theorem velocity_expanded_about_bottleneck (u j : ℝ) (hu : 0 < u) (hj : 0 < j) :
    (2 * j - ((u - 1) ^ 3 - 3 * (u - 1))) / 3 = 2 * (j - 1) / 3 + u ^ 2 - u ^ 3 / 3 := by
  ring

/-- With P = x² + rx + r² − 3, the factored pulse-width integrand 3/((r − x)P) equals [1/(r − x) + (x + 2r)/P]/(r² − 1), for positive r and nonzero denominators. -/
theorem pulse_width_integrand_partial_fractions (r x : ℝ) (hr : 0 < r) (hne : (r - x) * (x ^ 2 + r * x + r ^ 2 - 3) ≠ 0)
    (hne1 : r ^ 2 - 1 ≠ 0) (hne2 : r - x ≠ 0) (hne3 : x ^ 2 + r * x + r ^ 2 - 3 ≠ 0) :
    3 / ((r - x) * (x ^ 2 + r * x + r ^ 2 - 3)) = (1 / (r - x) + (x + 2 * r) / (x ^ 2 + r * x + r ^ 2 - 3)) / (r ^ 2 - 1) := by
  grind

/-- For positive separation z and positive scaled excess current mm, the potential difference U(m + z/2) − U(m − z/2) equals −mm·z − m²z − z³/12. -/
theorem potential_difference_in_midpoint_and_separation (z mm m : ℝ) (hz : 0 < z) (hmm : 0 < mm) :
    (-mm) * (m + z / 2) - (m + z / 2) ^ 3 / 3 - ((-mm) * (m - z / 2) - (m - z / 2) ^ 3 / 3) = (-mm) * z - m ^ 2 * z - z ^ 3 / 12 := by
  ring

end PulseDrivenUpsetOfALatch
